import Mathlib

/-!
# Tamm end state of a superlattice: distances from the miniband edges and errors of the surface shift

A superlattice is modelled as a semi-infinite chain of orthonormal well states with on-site energy E₀ and nearest-neighbour matrix element −s, where s > 0. The first well's energy is shifted by d. The miniband edges are E₋ = E₀−2s and E₊ = E₀+2s. For d > s, a Tamm end state lies above the miniband at E_T = E₀+d+s²/d. Its amplitude falls in magnitude by the factor p = s/d per period.

Conversely, the three energies determine E₀ = (E₊+E₋)/2 and d = (√(E_T−E₋)+√(E_T−E₊))²/4. Their errors δE₋, δE₊, δE_T are independent, each with standard error σ, small compared with E_T−E₊. To first order,

δE₀ = (δE₊+δE₋)/2,
δd = δE_T/(1−p²) − δE₋/(2(1+p)) − δE₊/(2(1−p)).

These relations are taken as given; the theorems prove algebraic steps that start from them.
-/

open Real

namespace TammEndStateOfASuperlattice

/-- For positive d and s, the distance of the Tamm level from the lower miniband edge, E_T − E₋ = d + s²/d + 2s, equals (d + s)²/d. -/
theorem tamm_level_distance_from_lower_edge (d s : ℝ) (hd : 0 < d) (hs : 0 < s) :
    d + s ^ 2 / d + 2 * s = (d + s) ^ 2 / d := by
  field_simp
  ring

/-- For positive d and s, the distance of the Tamm level from the upper miniband edge, E_T − E₊ = d + s²/d − 2s, equals (d − s)²/d. -/
theorem tamm_level_distance_from_upper_edge (d s : ℝ) (hd : 0 < d) (hs : 0 < s) :
    d + s ^ 2 / d - 2 * s = (d - s) ^ 2 / d := by
  field_simp
  ring

/-- For p > 0 and p ≠ 1, the squares of the coefficients of δE_T, δE₋ and δE₊ in δd add up to (3 + p²)/(2(1 − p²)²). This sum is the first-order variance of the shift d in units of σ². -/
theorem shift_variance_coefficient_sum (p : ℝ) (hp : 0 < p) (hne : (1 - p ^ 2) ^ 2 ≠ 0) (hne1 : (2 * (1 - p)) ^ 2 ≠ 0)
    (hne2 : 2 * (1 - p ^ 2) ^ 2 ≠ 0) :
    1 / (1 - p ^ 2) ^ 2 + 1 / (2 * (1 + p)) ^ 2 + 1 / (2 * (1 - p)) ^ 2 = (3 + p ^ 2) / (2 * (1 - p ^ 2) ^ 2) := by
  grind

/-- For p > 0 and p ≠ 1, the coefficients of δE₋ and δE₊ in δd, each multiplied by the corresponding coefficient 1/2 in δE₀, add up to −1/(2(1 − p²)). This sum is the first-order covariance of the shift d and the miniband centre E₀ in units of σ². -/
theorem shift_band_centre_covariance_coefficient_sum (p : ℝ) (hp : 0 < p) (hne : 2 * (1 - p) ≠ 0) (hne1 : 2 * (1 - p ^ 2) ≠ 0) :
    ((-1) / (2 * (1 + p)) - 1 / (2 * (1 - p))) / 2 = (-1) / (2 * (1 - p ^ 2)) := by
  grind

end TammEndStateOfASuperlattice
